import Mathlib

/-!
# Two identities for the blind region in the crystal rotation method

A perfect crystal makes a full turn about a lattice row normal to a monochromatic beam of wavelength λ. Scattering is single and elastic. A reciprocal-lattice vector g (without a factor 2π) is scaled to the dimensionless point p = λg, of length ρ. Here xi is the distance of p from the rotation axis and ze is its height along that axis, so ρ² = xi² + ze². The point meets the Ewald sphere during the turn when ρ² − 2·xi ≤ 0 and is blind otherwise. The accessible points fill the solid torus (xi − 1)² + ze² ≤ 1. The symbol th is the Bragg angle in radians, with ρ = 2 sin th. The blind share of a ball about the origin is found by integrating over spherical shells of volume 4πρ² dρ.
-/

open Real

namespace TwoIdentitiesForTheBlindRegion

/-- For positive xi and ze, the torus expression (xi − 1)² + ze² − 1 equals xi² + ze² − 2·xi, which is the expression ρ² − 2·xi of the accessibility condition. -/
theorem torus_expression_eq_accessibility_expression (xi ze : ℝ) (hxi : 0 < xi) (hze : 0 < ze) :
    (xi - 1) ^ 2 + ze ^ 2 - 1 = xi ^ 2 + ze ^ 2 - 2 * xi := by
  ring

/-- With ρ = 2 sin th and th > 0, the shell weight ρ² · dρ/d(th) equals 8 sin²(th) cos(th). -/
theorem shell_volume_weight_in_bragg_angle (th : ℝ) (hth : 0 < th) :
    (2 * sin th) ^ 2 * deriv (fun th ↦ 2 * sin th) th = 8 * (sin th) ^ 2 * cos th := by
  have hder : HasDerivAt (fun th ↦ 2 * sin th) _ th :=
    (hasDerivAt_id' _).sin.const_mul 2
  rw [hder.deriv]
  ring

end TwoIdentitiesForTheBlindRegion
